import Mathlib

/-!
# Discharge of a flash bit line through cells with an Early voltage

Flash cells discharge a floating bit line of constant capacitance Cc, precharged to the voltage va. At line voltage V, a conducting cell draws its nominal current times 1 + V/(its Early voltage); a cell switched off draws nothing. The nominal charge qq is the sum over cells of nominal current times elapsed on-time. For a common Early voltage Ea, charge conservation reads Cc·dV/dqq = −(1 + V/Ea).

In the second theorem, two blocks of cells, a and b, conduct one after the other without overlap and have Early voltages Ea and Eb. Their decay factors are pa = exp(−q_a/(Cc·Ea)) and pb = exp(−q_b/(Cc·Eb)), where q_a and q_b are the blocks' nominal charges; the theorem treats pa and pb simply as positive numbers. All variables of both theorems are assumed positive.
-/

open Real

namespace DischargeOfAFlashBitLine

/-- The line voltage V = (Ea + va)·exp(−qq/(Cc·Ea)) − Ea, as a function of the nominal charge qq, satisfies the discharge equation Cc·dV/dqq = −(1 + V/Ea). -/
theorem exponential_voltage_satisfies_discharge_equation (va Ea Cc qq : ℝ) (hva : 0 < va) (hEa : 0 < Ea) (hCc : 0 < Cc) (hqq : 0 < qq) :
    Cc * deriv (fun qq ↦ (Ea + va) * exp ((-qq) / (Cc * Ea)) - Ea) qq = -(1 + ((Ea + va) * exp ((-qq) / (Cc * Ea)) - Ea) / Ea) := by
  have hder : HasDerivAt (fun qq ↦ (Ea + va) * exp ((-qq) / (Cc * Ea)) - Ea) _ qq :=
    (((hasDerivAt_id' _).fun_neg.div_const (Cc * Ea)).exp.const_mul (Ea + va)).sub_const Ea
  rw [hder.deriv]
  field_simp
  ring

/-- Let block a take the line voltage V to pa·V − Ea·(1 − pa), and block b take it to pb·V − Eb·(1 − pb). Starting from va, the final voltage with a first minus the final voltage with b first equals (Ea − Eb)(1 − pa)(1 − pb). -/
theorem voltage_difference_between_block_orders (va Ea Eb pa pb : ℝ) (hva : 0 < va) (hEa : 0 < Ea) (hEb : 0 < Eb) (hpa : 0 < pa)
    (hpb : 0 < pb) :
    pb * (pa * va - Ea * (1 - pa)) - Eb * (1 - pb) - (pa * (pb * va - Eb * (1 - pb)) - Ea * (1 - pa)) = (Ea - Eb) * (1 - pa) * (1 - pb) := by
  ring

end DischargeOfAFlashBitLine
